import Mathlib

/-!
# Two harmonically interacting electrons mapped onto a free pair with the same density

Two electrons on a line (ħ = m = 1) form a singlet with repulsive interaction −κ(x₁−x₂)²/2, 0<κ<1/2. They start in the ground state of a harmonic trap whose frequency jumps from 1 to ω>1 at t=0; dl is ω²−1. The normal modes (x₁±x₂)/√2 are Gaussians with variances bp and bm, whose time derivatives are dp and dm. Their initial frequencies, 1 and √(1−2κ), have arithmetic mean a and harmonic mean nu.

The density has variance s = (bp+bm)/2. Two free electrons sharing one Gaussian orbital reproduce it in a potential Ω²(t)x²/2. The kinetic energies are taken as K = [(1+dp²)/(4bp) + (1+dm²)/(4bm)]/2 for the interacting pair and K′ = (1+(ds/dt)²)/(4s) for the free pair.

In the expansions s = s₀+s₂t²+s₄t⁴+… and Ω² = W₀+W₂t²+…, the premises are s₀ = 1/(2·nu), s₂ = −dl·s₀, s₄ = dl·(a+2·dl·s₀)/6 and, from van Leeuwen's recursion, W₀ = nu²+dl and W₂ = −2(3s₄+W₀s₂)/s₀.
-/

open Real

namespace TwoHarmonicallyInteractingElectronsMappedOnto

/-- For positive mode variances, the kinetic energy difference K − K′ between the interacting and the free pair equals the sum of squares (bp − bm)² + (bm·dp − bp·dm)² divided by 8(bp + bm)·bp·bm. -/
theorem kinetic_energy_difference_as_sum_of_squares (dp dm bp bm : ℝ) (hbp : 0 < bp) (hbm : 0 < bm) :
    ((1 + dp ^ 2) / (4 * bp) + (1 + dm ^ 2) / (4 * bm)) / 2 - (1 + ((dp + dm) / 2) ^ 2) / (2 * (bp + bm)) = ((bp - bm) ^ 2 + (bm * dp - bp * dm) ^ 2) / (8 * (bp + bm) * bp * bm) := by
  field_simp
  ring

/-- For positive a, nu and dl, the recursion's expression −2(3s₄ + W₀s₂)/s₀ for W₂, the t² coefficient of the free pair's squared trap frequency, simplifies to −2·dl·nu·(a − nu). -/
theorem second_order_coefficient_of_squared_trap_frequency (a nu dl : ℝ) (ha : 0 < a) (hnu : 0 < nu) (hdl : 0 < dl) :
    (-(dl * (a + dl / nu) - (nu ^ 2 + dl) * dl / nu)) * 2 * nu = (-2) * dl * nu * (a - nu) := by
  field_simp
  ring

end TwoHarmonicallyInteractingElectronsMappedOnto
